import Mathlib

/-!
# Photon counting statistics of a two-state blinking quantum dot

A quantum dot switches from bright to dark at rate a and back at rate b, with exponential dwell times. It gives Poissonian photon counts at rate k while bright and none while dark. With gam = a+b, it starts bright or dark with the stationary probabilities p = b/gam and q = a/gam.

For N counts in time t, the generating function is Z = ⟨exp(−sc·N)⟩, with counting field sc. Put x = k(exp(−sc)−1). Z2 is the coefficient of x² in Z, and v1 is the coefficient of x in the part of Z from records ending bright. The long-time limit of (ln Z)/t is θ = (x−a−b+Rr)/2, where Rr = √((x−a+b)²+4ab); it is the larger root of the characteristic polynomial λ²−(x−gam)λ−bx of the weighted rate equations. In long records weighted by exp(−sc·N), fstar is the dominant fraction of time spent bright.
-/

open Real

namespace PhotonCountingStatisticsOfATwo

/-- The function v1 = p²t + (pq/gam)(1 − exp(−gam·t)) satisfies the first-order part of the bright-state rate equation, dv1/dt = p − gam·v1 + bpt, for t > 0. -/
theorem first_order_bright_coefficient_solves_rate_equation (a b t gam p q v1 : ℝ) (ha : 0 < a) (hb : 0 < b) (ht : 0 < t) (egam : gam = a + b)
    (ep : p = b / gam) (eq : q = a / gam)
    (ev1 : v1 = p ^ 2 * t + p * q / gam * (1 - exp ((-gam) * t))) :
    deriv (fun t ↦ (b / (a + b)) ^ 2 * t + b / (a + b) * (a / (a + b)) / (a + b) * (1 - exp ((-(a + b)) * t))) t = p - gam * v1 + b * p * t := by
  subst ev1 eq ep egam
  have hder : HasDerivAt (fun t ↦ (b / (a + b)) ^ 2 * t + b / (a + b) * (a / (a + b)) / (a + b) * (1 - exp ((-(a + b)) * t))) _ t :=
    ((hasDerivAt_id' _).const_mul ((b / (a + b)) ^ 2)).fun_add ((((hasDerivAt_id' _).const_mul (-(a + b))).exp.const_sub 1).const_mul (b / (a + b) * (a / (a + b)) / (a + b)))
  rw [hder.deriv]
  field_simp
  ring

/-- With ⟨N⟩ = kpt, ⟨N(N−1)⟩ = 2k²·Z2 and the given expression for Z2, the ratio of variance to mean in a bin of length t equals 1 + (2ka/gam²)[1 − (1 − exp(−gam·t))/(gam·t)]. -/
theorem fano_factor_in_finite_bin (a b k t gam p q Z2 : ℝ) (ha : 0 < a) (hb : 0 < b) (hk : 0 < k) (ht : 0 < t)
    (egam : gam = a + b) (ep : p = b / gam) (eq : q = a / gam)
    (eZ2 : Z2 = p ^ 2 * t ^ 2 / 2 + p * q / gam * (t - (1 - exp ((-gam) * t)) / gam)) :
    (2 * k ^ 2 * Z2 + k * p * t - (k * p * t) ^ 2) / (k * p * t) = 1 + 2 * k * a / gam ^ 2 * (1 - (1 - exp ((-gam) * t)) / (gam * t)) := by
  subst eZ2 eq ep egam
  field_simp
  ring

/-- The derivative of θ with respect to x equals the bright fraction fstar = (1 + (x − a + b)/Rr)/2. -/
theorem growth_rate_derivative_eq_bright_fraction (a b x Rr fstar : ℝ) (ha : 0 < a) (hb : 0 < b) (hne : Rr ≠ 0)
    (eRr : Rr = √((x - a + b) ^ 2 + 4 * a * b)) (efstar : fstar = (1 + (x - a + b) / Rr) / 2) :
    deriv (fun x ↦ (x - a - b + √((x - a + b) ^ 2 + 4 * a * b)) / 2) x = fstar := by
  subst efstar eRr
  have hder : HasDerivAt (fun x ↦ (x - a - b + √((x - a + b) ^ 2 + 4 * a * b)) / 2) _ x :=
    ((((hasDerivAt_id' _).sub_const a).sub_const b).fun_add ((((((hasDerivAt_id' _).sub_const a).add_const b).fun_pow 2).add_const (4 * a * b)).sqrt (by positivity))).div_const 2
  rw [hder.deriv]
  ring

/-- The count rate of the weighted records, −dθ/d(sc), equals k·exp(−sc) times the bright fraction (1 + (x − a + b)/Rr)/2, taken at x = k(exp(−sc) − 1). -/
theorem weighted_count_rate_from_bright_fraction (a b k sc : ℝ) (ha : 0 < a) (hb : 0 < b) (hk : 0 < k)
    (hne : √((k * (exp (-sc) - 1) - a + b) ^ 2 + 4 * a * b) ≠ 0) :
    -deriv (fun sc ↦ (k * (exp (-sc) - 1) - a - b + √((k * (exp (-sc) - 1) - a + b) ^ 2 + 4 * a * b)) / 2) sc = k * exp (-sc) * ((1 + (k * (exp (-sc) - 1) - a + b) / √((k * (exp (-sc) - 1) - a + b) ^ 2 + 4 * a * b)) / 2) := by
  have hder : HasDerivAt (fun sc ↦ (k * (exp (-sc) - 1) - a - b + √((k * (exp (-sc) - 1) - a + b) ^ 2 + 4 * a * b)) / 2) _ sc :=
    ((((((hasDerivAt_id' _).fun_neg.exp.sub_const 1).const_mul k).sub_const a).sub_const b).fun_add ((((((((hasDerivAt_id' _).fun_neg.exp.sub_const 1).const_mul k).sub_const a).add_const b).fun_pow 2).add_const (4 * a * b)).sqrt (by positivity))).div_const 2
  rw [hder.deriv]
  ring

end PhotonCountingStatisticsOfATwo
